import Mathlib

/-!
# Hopping dimension and current exponent of an interacting resonant level

A single-level quantum dot sits between two leads at zero temperature. An electron on the dot repels the electrons at both contacts with strength U > 0. Filling the empty dot moves every level of each lead up by x times the level spacing, where x = (2/π) arctan(πνU/2) and ν is the density of levels per lead.

When an electron hops from one lead onto the dot, the density oscillators n = 1, 2, … of that lead are left offset from rest by −(1 − x)/√n, and those of the other lead by x/√n. The hopping correlation then decays with time τ as τ^(−2d), where 2d = (1 − x)² + x² and d is the dimension of the hopping. To lowest order in the hopping, and for a bias V well above the crossover scale and well below the bandwidth, the current is proportional to V^(2d − 1).
-/

open Real

namespace HoppingDimensionAndCurrentExponentOf

/-- The dimension of the hopping, half the sum of the two leads' contributions (1 − x)² and x², equals 1/2 − x + x². -/
theorem hopping_dimension_eq_half_sub_x_add_x_sq (x : ℝ) (hx : 0 < x) :
    ((1 - x) ^ 2 + x ^ 2) / 2 = 1 / 2 - x + x ^ 2 := by
  ring

/-- The exponent of the bias in the current, (1 − x)² + x² − 1, equals −2x(1 − x). -/
theorem current_exponent_eq_neg_two_x_mul_one_sub_x (x : ℝ) (hx : 0 < x) :
    (1 - x) ^ 2 + x ^ 2 - 1 = (-2) * x * (1 - x) := by
  ring

end HoppingDimensionAndCurrentExponentOf
